import Mathlib

/-!
# Precursor depletion and film growth in a showerhead reactor

A dilute silicon precursor flows steadily through the gap between a disc-shaped wafer and a parallel showerhead, at uniform temperature and pressure. The plasma consumes it at the first-order rate constant K0. Each consumed molecule yields one silicon-bearing intermediate, which sticks to both surfaces or leaves with the gas.

H0 is the gap height, v0 the feed volume per showerhead area and time, Q0 the total volumetric feed, t0 the gap volume divided by Q0, and n0 the precursor density in the feed. Under the showerhead, ns and ms are the densities of precursor and intermediate in vertically mixed gas; k0 is the sum of the sticking coefficients (flux per density) of wafer and showerhead. nc is the precursor density at radius r if all gas enters on the axis instead.

For gas not mixed vertically, s is the height above the wafer divided by H0, and Pe is v0·H0 divided by the diffusion coefficient.
-/

open Real

namespace PrecursorDepletionAndFilmGrowthIn

/-- With all gas entering on the axis, the density profile n0·exp(−π·K0·H0·r²/Q0) satisfies the steady precursor balance: the change of the radial precursor flow with radius equals the loss to plasma consumption. -/
theorem axial_feed_profile_satisfies_precursor_balance (r K0 H0 n0 Q0 nc : ℝ) (hr : 0 < r) (hK0 : 0 < K0) (hH0 : 0 < H0) (hn0 : 0 < n0)
    (hQ0 : 0 < Q0) (enc : nc = n0 * exp ((-π) * K0 * H0 * r ^ 2 / Q0)) :
    Q0 * deriv (fun r ↦ n0 * exp ((-π) * K0 * H0 * r ^ 2 / Q0)) r = (-K0) * nc * 2 * π * r * H0 := by
  subst enc
  have hder : HasDerivAt (fun r ↦ n0 * exp ((-π) * K0 * H0 * r ^ 2 / Q0)) _ r :=
    ((((hasDerivAt_id' _).fun_pow 2).const_mul ((-π) * K0 * H0)).div_const Q0).exp.const_mul n0
  rw [hder.deriv]
  field_simp
  ring

/-- The vertical density profile n0·(1 + Pe·s²)/(3 + Pe) satisfies the boundary condition at the showerhead, s = 1, where the precursor flux by flow and diffusion together equals the feed. -/
theorem vertical_profile_satisfies_showerhead_flux_condition (n0 Pe : ℝ) (hn0 : 0 < n0) (hPe : 0 < Pe) :
    n0 * (1 + Pe * 1 ^ 2) / (3 + Pe) + deriv (fun s ↦ n0 * (1 + Pe * s ^ 2) / (3 + Pe)) 1 / Pe = n0 := by
  have hder : HasDerivAt (fun s ↦ n0 * (1 + Pe * s ^ 2) / (3 + Pe)) _ 1 :=
    (((((hasDerivAt_id' _).fun_pow 2).const_mul Pe).const_add 1).const_mul n0).div_const (3 + Pe)
  rw [hder.deriv]
  field_simp
  ring

/-- For the given densities of precursor and intermediate under the showerhead, the silicon leaving with the gas in both species plus the silicon deposited on both surfaces equals the silicon fed in. -/
theorem silicon_feed_equals_outflow_plus_deposition (K0 H0 v0 n0 k0 ns ms : ℝ) (hK0 : 0 < K0) (hH0 : 0 < H0) (hv0 : 0 < v0) (hn0 : 0 < n0)
    (hk0 : 0 < k0) (ens : ns = n0 / (1 + K0 * H0 / v0)) (ems : ms = K0 * H0 * ns / (v0 + k0)) :
    v0 * ns + (v0 + k0) * ms = v0 * n0 := by
  subst ems ens
  field_simp

/-- The factor K0/(1 + K0·t0), through which the film growth rate depends on the consumption rate constant, has the logarithmic derivative 1/(1 + K0·t0) with respect to ln K0 at fixed t0. -/
theorem log_sensitivity_of_growth_factor_to_consumption_rate (K0 t0 : ℝ) (hK0 : 0 < K0) (ht0 : 0 < t0) :
    K0 * deriv (fun K0 ↦ log (K0 / (1 + K0 * t0))) K0 = 1 / (1 + K0 * t0) := by
  have hder : HasDerivAt (fun K0 ↦ log (K0 / (1 + K0 * t0))) _ K0 :=
    ((hasDerivAt_id' _).fun_div (((hasDerivAt_id' _).mul_const t0).const_add 1) (by positivity)).log (by positivity)
  rw [hder.deriv]
  field_simp
  ring

end PrecursorDepletionAndFilmGrowthIn
